import Mathlib

/-!
# Current and shot noise of sequential tunnelling through a single donor

A donor level, empty or holding one electron of either spin, passes electrons from source to drain by weak, sequential, memoryless tunnelling. gs and gd are the source and drain tunnelling rates per spin; a is the filling rate, b the rate of emptying into the drain. At large bias a = 2·gs and b = gd. Waiting times between deliveries are independent, so current/e (e the elementary charge) is 1/mean, and the Fano factor Fsym is variance/mean². psym = a/(a+b) is the occupancy, y = √(ab), u = ½·ln(a/b).

With source occupation f at the level, a = 2·gs·f and electrons return to the source at rate r = gs·(1−f). Then, with Ksym = a+b+r, current/e is ab/Ksym and the Fano factor is 1−2ab/Ksym². Ws is the Laplace transform of the waiting-time density at Laplace variable s.
-/

open Real

namespace CurrentAndShotNoiseOfSequential

/-- The waiting-time variance 1/a² + 1/b² divided by the square of the mean 1/a + 1/b equals the Fano factor (a² + b²)/(a + b)². -/
theorem fano_factor_from_waiting_time_moments (a b Fsym : ℝ) (ha : 0 < a) (hb : 0 < b) (eFsym : Fsym = (a ^ 2 + b ^ 2) / (a + b) ^ 2) :
    (1 / a ^ 2 + 1 / b ^ 2) / (1 / a + 1 / b) ^ 2 = Fsym := by
  subst eFsym
  field_simp
  ring

/-- At large bias the Fano factor is the sum of the squares of the probabilities that the donor is occupied and that it is empty. -/
theorem fano_factor_eq_sum_of_squared_occupation_probabilities (a b Fsym psym : ℝ) (ha : 0 < a) (hb : 0 < b)
    (eFsym : Fsym = (a ^ 2 + b ^ 2) / (a + b) ^ 2) (epsym : psym = a / (a + b)) :
    Fsym = psym ^ 2 + (1 - psym) ^ 2 := by
  subst epsym eFsym
  field_simp
  ring

/-- At large bias the Fano factor equals 1/2 plus twice the squared deviation of the occupancy from 1/2. -/
theorem fano_factor_quadratic_about_half_occupancy (a b Fsym psym : ℝ) (ha : 0 < a) (hb : 0 < b)
    (eFsym : Fsym = (a ^ 2 + b ^ 2) / (a + b) ^ 2) (epsym : psym = a / (a + b)) :
    Fsym = 1 / 2 + 2 * (psym - 1 / 2) ^ 2 := by
  subst epsym eFsym
  field_simp
  ring

/-- The derivative of the logarithm of current/e = ab/(a + b) with respect to the logarithm of the filling rate, at fixed emptying rate, is 1 − psym, the fraction of time the donor is empty. -/
theorem current_sensitivity_to_filling_rate (a b psym : ℝ) (ha : 0 < a) (hb : 0 < b) (epsym : psym = a / (a + b)) :
    a * deriv (fun a ↦ log (a * b / (a + b))) a = 1 - psym := by
  subst epsym
  have hder : HasDerivAt (fun a ↦ log (a * b / (a + b))) _ a :=
    (((hasDerivAt_id' _).mul_const b).fun_div ((hasDerivAt_id' _).add_const b) (by positivity)).log (by positivity)
  rw [hder.deriv]
  field_simp

/-- The derivative of the logarithm of current/e = ab/(a + b) with respect to the logarithm of the emptying rate, at fixed filling rate, is the occupancy psym. -/
theorem current_sensitivity_to_emptying_rate (a b psym : ℝ) (ha : 0 < a) (hb : 0 < b) (epsym : psym = a / (a + b)) :
    b * deriv (fun b ↦ log (a * b / (a + b))) b = psym := by
  subst epsym
  have hder : HasDerivAt (fun b ↦ log (a * b / (a + b))) _ b :=
    (((hasDerivAt_id' _).const_mul a).fun_div ((hasDerivAt_id' _).const_add a) (by positivity)).log (by positivity)
  rw [hder.deriv]
  field_simp
  ring

/-- The derivative of the large-bias Fano factor with respect to the logarithm of the filling rate, at fixed emptying rate, is 2·psym·(1 − psym)·(2·psym − 1). -/
theorem fano_factor_sensitivity_to_filling_rate (a b psym : ℝ) (ha : 0 < a) (hb : 0 < b) (epsym : psym = a / (a + b)) :
    a * deriv (fun a ↦ (a ^ 2 + b ^ 2) / (a + b) ^ 2) a = 2 * psym * (1 - psym) * (2 * psym - 1) := by
  subst epsym
  have hder : HasDerivAt (fun a ↦ (a ^ 2 + b ^ 2) / (a + b) ^ 2) _ a :=
    (((hasDerivAt_id' _).fun_pow 2).add_const (b ^ 2)).fun_div (((hasDerivAt_id' _).add_const b).fun_pow 2) (by positivity)
  rw [hder.deriv]
  field_simp
  ring

/-- The derivative of the large-bias Fano factor with respect to the logarithm of the emptying rate, at fixed filling rate, is −2·psym·(1 − psym)·(2·psym − 1). -/
theorem fano_factor_sensitivity_to_emptying_rate (a b psym : ℝ) (ha : 0 < a) (hb : 0 < b) (epsym : psym = a / (a + b)) :
    b * deriv (fun b ↦ (a ^ 2 + b ^ 2) / (a + b) ^ 2) b = (-2) * psym * (1 - psym) * (2 * psym - 1) := by
  subst epsym
  have hder : HasDerivAt (fun b ↦ (a ^ 2 + b ^ 2) / (a + b) ^ 2) _ b :=
    (((hasDerivAt_id' _).fun_pow 2).const_add (a ^ 2)).fun_div (((hasDerivAt_id' _).const_add a).fun_pow 2) (by positivity)
  rw [hder.deriv]
  field_simp
  ring

/-- For filling rate y·exp(u) and emptying rate y·exp(−u), the large-bias Fano factor is (1 + tanh² u)/2, whatever the geometric mean y of the rates. -/
theorem fano_factor_in_terms_of_rate_asymmetry (y u : ℝ) (hy : 0 < y) :
    ((y * exp u) ^ 2 + (y * exp (-u)) ^ 2) / (y * exp u + y * exp (-u)) ^ 2 = (1 + (tanh u) ^ 2) / 2 := by
  simp only [Real.sinh_eq, Real.cosh_eq, Real.tanh_eq_sinh_div_cosh]
  field_simp
  ring

/-- The current at reversed bias (filling rate 2·gd, emptying rate gs) divided by the current at forward bias (filling rate 2·gs, emptying rate gd) is (2·gs + gd)/(gs + 2·gd). -/
theorem reverse_to_forward_current_ratio (gs gd : ℝ) (hgs : 0 < gs) (hgd : 0 < gd) :
    2 * gd * gs / (2 * gd + gs) / (2 * gs * gd / (2 * gs + gd)) = (2 * gs + gd) / (gs + 2 * gd) := by
  field_simp
  ring

/-- For s > 0, the transform Ws = ab/(s² + (a + b + r)s + ab) satisfies the equation for a wait in which each filling is followed either by delivery to the drain or by a return to the source that restarts the wait. -/
theorem waiting_time_transform_satisfies_restart_equation (a b r s Ws : ℝ) (ha : 0 < a) (hb : 0 < b) (hr : 0 < r) (hs : 0 < s)
    (eWs : Ws = a * b / (s ^ 2 + (a + b + r) * s + a * b)) :
    Ws = a / (s + a) * (b + r * Ws) / (s + b + r) := by
  subst eWs
  field_simp
  ring

/-- With returns to the source included, the derivative of current/e with respect to the source occupation f is 2·gs·gd·(gs + gd)/Ksym². -/
theorem current_derivative_in_source_occupation (gs gd f Ksym : ℝ) (hgs : 0 < gs) (hgd : 0 < gd) (hf : 0 < f)
    (eKsym : Ksym = gs * (1 + f) + gd) :
    deriv (fun f ↦ 2 * gs * f * gd / (gs * (1 + f) + gd)) f = 2 * gs * gd * (gs + gd) / Ksym ^ 2 := by
  subst eKsym
  have hder : HasDerivAt (fun f ↦ 2 * gs * f * gd / (gs * (1 + f) + gd)) _ f :=
    (((hasDerivAt_id' _).const_mul (2 * gs)).mul_const gd).fun_div ((((hasDerivAt_id' _).const_add 1).const_mul gs).add_const gd) (by positivity)
  rw [hder.deriv]
  ring

/-- With returns to the source included, the derivative of the Fano factor with respect to the source occupation f is −4·gs·gd·(gs·(1 − f) + gd)/Ksym³. -/
theorem fano_factor_derivative_in_source_occupation (gs gd f Ksym : ℝ) (hgs : 0 < gs) (hgd : 0 < gd) (hf : 0 < f)
    (eKsym : Ksym = gs * (1 + f) + gd) :
    deriv (fun f ↦ 1 - 4 * gs * f * gd / (gs * (1 + f) + gd) ^ 2) f = (-4) * gs * gd * (gs * (1 - f) + gd) / Ksym ^ 3 := by
  subst eKsym
  have hder : HasDerivAt (fun f ↦ 1 - 4 * gs * f * gd / (gs * (1 + f) + gd) ^ 2) _ f :=
    ((((hasDerivAt_id' _).const_mul (4 * gs)).mul_const gd).fun_div (((((hasDerivAt_id' _).const_add 1).const_mul gs).add_const gd).fun_pow 2) (by positivity)).const_sub 1
  rw [hder.deriv]
  field_simp
  ring

end CurrentAndShotNoiseOfSequential
